import Mathlib

/-!
# Sensitivity of surface energy and layer width inferred from two void tips

In a phase-field model of a void in an isotropic metal, the wall is a layer of width πε and surface energy γ. At a cylindrical tip of mid-radius R, let p be the drop in atomic chemical potential below that of a flat wall, per atomic volume. The premise, to second order in ε/R, is pR = γ(1 + cε²/R²), with c = (π² − 6)/16.

For two tips of prescribed radii R₁ and R₂, write ya = p₁R₁, yb = p₂R₂ and rh = R₁²/R₂², all positive. Inverting gives γ = (yb − rh·ya)/(1 − rh) and ε² = (R₁²/c)·F, where F = (ya − yb)/(yb − rh·ya). Thus half the logarithmic derivative of F is that of ε. Each derivative is taken in ya or yb, with the other and rh fixed. All denominators are assumed nonzero.
-/

open Real

namespace SensitivityOfSurfaceEnergyAndLayer

/-- The logarithmic derivative of the inferred surface energy with respect to ya, (ya/γ)·∂γ/∂ya, equals −rh·ya/(yb − rh·ya). -/
theorem surface_energy_log_sensitivity_to_first_tip (ya yb rh : ℝ) (hya : 0 < ya) (hyb : 0 < yb) (hrh : 0 < rh)
    (hne : (yb - rh * ya) / (1 - rh) ≠ 0) (hne1 : 1 - rh ≠ 0) (hne2 : yb - rh * ya ≠ 0) :
    ya * deriv (fun ya ↦ (yb - rh * ya) / (1 - rh)) ya / ((yb - rh * ya) / (1 - rh)) = (-rh) * ya / (yb - rh * ya) := by
  have hder : HasDerivAt (fun ya ↦ (yb - rh * ya) / (1 - rh)) _ ya :=
    (((hasDerivAt_id' _).const_mul rh).const_sub yb).div_const (1 - rh)
  rw [hder.deriv]
  field_simp

/-- The logarithmic derivative of the inferred surface energy with respect to yb, (yb/γ)·∂γ/∂yb, equals yb/(yb − rh·ya). -/
theorem surface_energy_log_sensitivity_to_second_tip (ya yb rh : ℝ) (hya : 0 < ya) (hyb : 0 < yb) (hrh : 0 < rh)
    (hne : (yb - rh * ya) / (1 - rh) ≠ 0) (hne1 : 1 - rh ≠ 0) (hne2 : yb - rh * ya ≠ 0) :
    yb * deriv (fun yb ↦ (yb - rh * ya) / (1 - rh)) yb / ((yb - rh * ya) / (1 - rh)) = yb / (yb - rh * ya) := by
  have hder : HasDerivAt (fun yb ↦ (yb - rh * ya) / (1 - rh)) _ yb :=
    ((hasDerivAt_id' _).sub_const (rh * ya)).div_const (1 - rh)
  rw [hder.deriv]
  field_simp

/-- The logarithmic derivative of the inferred width with respect to ya, written as (ya/(2F))·∂F/∂ya, equals G = ya·yb/(2γ(ya − yb)). -/
theorem width_log_sensitivity_to_first_tip (ya yb rh : ℝ) (hya : 0 < ya) (hyb : 0 < yb) (hrh : 0 < rh)
    (hne : 2 * (ya - yb) / (yb - rh * ya) ≠ 0) (hne1 : yb - rh * ya ≠ 0)
    (hne2 : 2 * ((yb - rh * ya) / (1 - rh)) * (ya - yb) ≠ 0) (hne3 : 1 - rh ≠ 0) :
    ya * deriv (fun ya ↦ (ya - yb) / (yb - rh * ya)) ya / (2 * (ya - yb) / (yb - rh * ya)) = ya * yb / (2 * ((yb - rh * ya) / (1 - rh)) * (ya - yb)) := by
  have hder : HasDerivAt (fun ya ↦ (ya - yb) / (yb - rh * ya)) _ ya :=
    ((hasDerivAt_id' _).sub_const yb).fun_div (((hasDerivAt_id' _).const_mul rh).const_sub yb) hne1
  rw [hder.deriv]
  field_simp
  ring

/-- The logarithmic derivative of the inferred width with respect to yb, written as (yb/(2F))·∂F/∂yb, equals −G = −ya·yb/(2γ(ya − yb)). -/
theorem width_log_sensitivity_to_second_tip (ya yb rh : ℝ) (hya : 0 < ya) (hyb : 0 < yb) (hrh : 0 < rh)
    (hne : 2 * (ya - yb) / (yb - rh * ya) ≠ 0) (hne1 : yb - rh * ya ≠ 0)
    (hne2 : 2 * ((yb - rh * ya) / (1 - rh)) * (ya - yb) ≠ 0) (hne3 : 1 - rh ≠ 0) :
    yb * deriv (fun yb ↦ (ya - yb) / (yb - rh * ya)) yb / (2 * (ya - yb) / (yb - rh * ya)) = (-ya) * yb / (2 * ((yb - rh * ya) / (1 - rh)) * (ya - yb)) := by
  have hder : HasDerivAt (fun yb ↦ (ya - yb) / (yb - rh * ya)) _ yb :=
    ((hasDerivAt_id' _).const_sub ya).fun_div ((hasDerivAt_id' _).sub_const (rh * ya)) hne1
  rw [hder.deriv]
  field_simp
  ring

end SensitivityOfSurfaceEnergyAndLayer
